import Mathlib

/-!
# Gain and time constant of a nine-stage subthreshold ring from its start-up

Nine identical CMOS inverters form a closed ring without load, with all capacitance between node and ground. Small deviations from balance follow the dominant mode exp(σt) cos(ωt + φ), with angle th = π/9. An inverter has transconductance gms and output conductance gos; cs is the node capacitance. The rate σ is se or ss, the angular frequency ω is we or ws. Ae is the stage gain and te the stage time constant, both computed from ss and ws, whose independent standard uncertainties are e1 and e2.

Each transistor is assumed to follow a subthreshold law: cur is its current divided by the constant prefactor I_s, vg the gate-source voltage, vd the drain-source voltage, vt the thermal voltage k_BT/q, ns the slope factor and es the drain-coupling coefficient.
-/

open Real

namespace GainAndTimeConstantOfA

/-- The stage gain gms/gos equals 1/(cos θ − (σ/ω) sin θ), with σ and ω the rate and angular frequency of the unloaded ring and θ = π/9. -/
theorem unloaded_gain_from_rate_and_frequency (gms gos cs th se we : ℝ) (hgms : 0 < gms) (hgos : 0 < gos) (hcs : 0 < cs)
    (hne : cos th - se * sin th / we ≠ 0) (hne1 : we ≠ 0) (eth : th = π / 9)
    (ese : se = (gms * cos th - gos) / cs) (ewe : we = gms * sin th / cs) :
    1 / (cos th - se * sin th / we) = gms / gos := by
  subst ewe ese eth
  grind

/-- The stage time constant cs/gos equals 1/(ω cot θ − σ), with σ and ω the rate and angular frequency of the unloaded ring and θ = π/9. -/
theorem unloaded_time_constant_from_rate_and_frequency (gms gos cs th se we : ℝ) (hgms : 0 < gms) (hgos : 0 < gos) (hcs : 0 < cs)
    (hne : we * cos th / sin th - se ≠ 0) (hne1 : sin th ≠ 0) (eth : th = π / 9)
    (ese : se = (gms * cos th - gos) / cs) (ewe : we = gms * sin th / cs) :
    1 / (we * cos th / sin th - se) = cs / gos := by
  subst ewe ese eth
  grind

/-- For a single transistor under the subthreshold law, the derivative of the current with respect to the gate-source voltage, divided by the current, is 1/(ns·vt). -/
theorem subthreshold_transconductance_per_current (vg vd vt ns es cur : ℝ) (hvg : 0 < vg) (hvd : 0 < vd) (hvt : 0 < vt) (hns : 0 < ns)
    (hes : 0 < es) (hne : cur ≠ 0)
    (ecur : cur = exp ((vg + es * vd) / (ns * vt)) * (1 - exp ((-vd) / vt))) :
    deriv (fun vg ↦ exp ((vg + es * vd) / (ns * vt)) * (1 - exp ((-vd) / vt))) vg / cur = 1 / (ns * vt) := by
  subst ecur
  have hder : HasDerivAt (fun vg ↦ exp ((vg + es * vd) / (ns * vt)) * (1 - exp ((-vd) / vt))) _ vg :=
    (((hasDerivAt_id' _).add_const (es * vd)).div_const (ns * vt)).exp.mul_const (1 - exp ((-vd) / vt))
  rw [hder.deriv]
  grind

/-- The first-order variance of the gain, summed from the independent errors of rate and angular frequency, is Ae⁴ (sin θ/ω)² [e1² + (σ·e2/ω)²]. -/
theorem gain_variance_from_rate_and_frequency (ss ws e1 e2 th Ae : ℝ) (hss : 0 < ss) (hws : 0 < ws) (he1 : 0 < e1) (he2 : 0 < e2)
    (hne : cos th - ss * sin th / ws ≠ 0) (hne1 : cos (π / 9) - ss * sin (π / 9) / ws ≠ 0)
    (eth : th = π / 9) (eAe : Ae = 1 / (cos th - ss * sin th / ws)) :
    (deriv (fun ss ↦ 1 / (cos (π / 9) - ss * sin (π / 9) / ws)) ss * e1) ^ 2 + (deriv (fun ws ↦ 1 / (cos (π / 9) - ss * sin (π / 9) / ws)) ws * e2) ^ 2 = Ae ^ 4 * (sin th / ws) ^ 2 * (e1 ^ 2 + (ss * e2 / ws) ^ 2) := by
  subst eAe eth
  have hder1 : HasDerivAt (fun ss ↦ 1 / (cos (π / 9) - ss * sin (π / 9) / ws)) _ ss :=
    (hasDerivAt_const _ 1).fun_div ((((hasDerivAt_id' _).mul_const (sin (π / 9))).div_const ws).const_sub (cos (π / 9))) hne1
  have hder2 : HasDerivAt (fun ws ↦ 1 / (cos (π / 9) - ss * sin (π / 9) / ws)) _ ws :=
    (hasDerivAt_const _ 1).fun_div (((hasDerivAt_const _ (ss * sin (π / 9))).fun_div (hasDerivAt_id' _) (by positivity)).const_sub (cos (π / 9))) hne1
  rw [hder1.deriv, hder2.deriv]
  field_simp
  ring

/-- The first-order variance of the stage time constant, summed from the independent errors of rate and angular frequency, is te⁴ [e1² + (e2 cot θ)²]. -/
theorem time_constant_variance_from_rate_and_frequency (ss ws e1 e2 th te : ℝ) (hss : 0 < ss) (hws : 0 < ws) (he1 : 0 < e1) (he2 : 0 < e2)
    (hne : ws * cos th / sin th - ss ≠ 0) (hne1 : sin th ≠ 0)
    (hne2 : ws * cos (π / 9) / sin (π / 9) - ss ≠ 0) (hne3 : sin (π / 9) ≠ 0)
    (eth : th = π / 9) (ete : te = 1 / (ws * cos th / sin th - ss)) :
    (deriv (fun ss ↦ 1 / (ws * cos (π / 9) / sin (π / 9) - ss)) ss * e1) ^ 2 + (deriv (fun ws ↦ 1 / (ws * cos (π / 9) / sin (π / 9) - ss)) ws * e2) ^ 2 = te ^ 4 * (e1 ^ 2 + (e2 * cos th / sin th) ^ 2) := by
  subst ete eth
  have hder1 : HasDerivAt (fun ss ↦ 1 / (ws * cos (π / 9) / sin (π / 9) - ss)) _ ss :=
    (hasDerivAt_const _ 1).fun_div ((hasDerivAt_id' _).const_sub (ws * cos (π / 9) / sin (π / 9))) hne2
  have hder2 : HasDerivAt (fun ws ↦ 1 / (ws * cos (π / 9) / sin (π / 9) - ss)) _ ws :=
    (hasDerivAt_const _ 1).fun_div ((((hasDerivAt_id' _).mul_const (cos (π / 9))).div_const (sin (π / 9))).sub_const ss) hne2
  rw [hder1.deriv, hder2.deriv]
  field_simp
  ring

end GainAndTimeConstantOfA
